import Mathlib

/-!
# Metal fraction for a silicon carbide contact free of unbound carbon and silicon

A film of two metals M and N reacts with silicon carbide. Every M atom ends in the silicide MₐSi and every N atom in the carbide NC_y. Decomposed SiC releases silicon and carbon in equal numbers, and neither element leaves the contact.

The symbol a is the number of M atoms per silicon atom in the silicide, y is the number of carbon atoms per N atom in the carbide, and b = 1/y is the number of N atoms per carbon atom. The expression 1/(1 + a·y) is a value of the atomic fraction of N among all metal atoms of the film.

The symbols u and v are two positive quantities measured independently, with standard errors su and sv. An example is the number of M atoms per area in a film of pure M and the depth by which it makes the SiC surface recede; their quotient is proportional to a.
-/

open Real

namespace MetalFractionForASiliconCarbide

/-- When the atomic fraction of N is 1/(1 + a·y), the number of silicon atoms bound by M equals the number of carbon atoms bound by N, both counted per metal atom of the film. -/
theorem silicon_and_carbon_demands_equal_at_balance_fraction (a y : ℝ) (ha : 0 < a) (hy : 0 < y) :
    (1 - 1 / (1 + a * y)) / a - 1 / (1 + a * y) * y = 0 := by
  field_simp
  ring

/-- With the carbide described by b metal atoms per carbon atom, so that y = 1/b, the fraction 1/(1 + a·y) becomes b/(a + b). -/
theorem balance_fraction_from_metal_atoms_per_carbon (a b : ℝ) (ha : 0 < a) (hb : 0 < b) :
    1 / (1 + a * (1 / b)) = b / (a + b) := by
  field_simp
  ring

/-- The first-order variance of u/v, formed from its partial derivatives and the standard errors su and sv, equals (u/v)² times the sum of the squared relative errors of u and v. -/
theorem quotient_variance_from_relative_errors (u v su sv : ℝ) (hu : 0 < u) (hv : 0 < v) (hsu : 0 < su) (hsv : 0 < sv) :
    (deriv (fun u ↦ u / v) u * su) ^ 2 + (deriv (fun v ↦ u / v) v * sv) ^ 2 = (u / v) ^ 2 * ((su / u) ^ 2 + (sv / v) ^ 2) := by
  have hder1 : HasDerivAt (fun u ↦ u / v) _ u :=
    (hasDerivAt_id' _).div_const v
  have hder2 : HasDerivAt (fun v ↦ u / v) _ v :=
    (hasDerivAt_const _ u).fun_div (hasDerivAt_id' _) (by positivity)
  rw [hder1.deriv, hder2.deriv]
  field_simp
  ring

/-- When the atomic fraction of N is 1/(1 + a·y), the ratio of N atoms to M atoms in the film is 1/(a·y). -/
theorem metal_atom_ratio_at_balance_fraction (a y : ℝ) (ha : 0 < a) (hy : 0 < y) (hne : 1 - 1 / (1 + a * y) ≠ 0) :
    1 / (1 + a * y) / (1 - 1 / (1 + a * y)) = 1 / (a * y) := by
  field_simp
  ring

end MetalFractionForASiliconCarbide
